import Mathlib

/-!
# Temperature at the walls of a normal domain in a superconducting wire

A current-carrying superconducting wire on a cooler substrate has a normal part, heated by the current, and a superconducting part without Joule heating. Thermal conductivity, heat capacity and heat transfer to the substrate are constant. The wall between the parts moves steadily and sits at the switching temperature T_c. The scaled temperature is θ = (T − T₀)/(T_c − T₀), with T₀ the substrate temperature, so θ = 1 at the wall.

The coordinate z along the wire is measured from the moving wall in units of the thermal length √(kd/h), with k the thermal conductivity, d the wire thickness and h the substrate conductance per area. The profile is θ = exp(−a z) in the superconducting part, z > 0, and θ = 1 + a² − a² exp(z/a) in the normal part, z < 0. Here a > 0 is the spatial decay rate of θ in the superconducting part, and 1 + a² is θ deep in the normal part. D is the length of a normal domain with two walls, in the same unit as z.
-/

open Real

namespace TemperatureAtTheWallsOfA

/-- At the wall, z = 0, the temperature profiles of the superconducting and the normal part have the same slope. -/
theorem temperature_slopes_match_at_wall (a : ℝ) (ha : 0 < a) :
    deriv (fun z ↦ exp ((-a) * z)) 0 = deriv (fun z ↦ 1 + a ^ 2 - a ^ 2 * exp (z / a)) 0 := by
  have hder1 : HasDerivAt (fun z ↦ exp ((-a) * z)) _ 0 :=
    ((hasDerivAt_id' _).const_mul (-a)).exp
  have hder2 : HasDerivAt (fun z ↦ 1 + a ^ 2 - a ^ 2 * exp (z / a)) _ 0 :=
    (((hasDerivAt_id' _).div_const a).exp.const_mul (a ^ 2)).const_sub (1 + a ^ 2)
  rw [hder1.deriv, hder2.deriv]
  field_simp
  ring

/-- At an edge of a normal domain of length D, the sum of the normal-side profiles of the two walls, minus the plateau value 1 + a², equals 1 − a² exp(−D/a). -/
theorem two_wall_superposition_at_domain_edge (a D : ℝ) (ha : 0 < a) (hD : 0 < D) :
    1 + a ^ 2 - a ^ 2 * exp (0 / a) + (1 + a ^ 2 - a ^ 2 * exp ((-D) / a)) - (1 + a ^ 2) = 1 - a ^ 2 * exp ((-D) / a) := by
  simp
  ring

end TemperatureAtTheWallsOfA
